import Mathlib

/-!
# Pressure shift of the decomposition temperature of a metal carbonyl

A pure solid metal forms a carbonyl, M(s) + n CO(g) = M(CO)ₙ(g), in an ideal gas with inert carrier. The standard reaction enthalpy H < 0 and entropy S, per mole of carbonyl, are temperature-independent, so ln K = −(H − TS)/(RT). Symbols: hh = −H; ss = S; rr is the gas constant R; u = 1/T; x is the fraction of CO units bound in carbonyl; b counts carrier atoms per CO unit; L = ln(P/P°), with total pressure P and standard pressure P°. The reaction quotient obeys ln Q = ln(x/n) − n ln(1 − x) + (n − 1) ln(1 − x + x/n + b) − (n − 1)L. The decomposition temperature Tₓ, where Q = K for the chosen x, satisfies invT = 1/Tₓ = (S − R ln Q)/H. The theorems assume positive ss and b.
-/

open Real

namespace PressureShiftOfTheDecompositionTemperature

/-- The derivative of ln K = −(H − TS)/(RT) with respect to the inverse temperature u = 1/T equals −H/R. -/
theorem deriv_log_equilibrium_constant_wrt_inverse_temperature (u hh ss rr : ℝ) (hu : 0 < u) (hhh : 0 < hh) (hss : 0 < ss) (hrr : 0 < rr) :
    deriv (fun u ↦ (-((-hh) - ss / u)) / (rr / u)) u = hh / rr := by
  have hder : HasDerivAt (fun u ↦ (-((-hh) - ss / u)) / (rr / u)) _ u :=
    (((hasDerivAt_const _ ss).fun_div (hasDerivAt_id' _) (by positivity)).const_sub (-hh)).fun_neg.fun_div ((hasDerivAt_const _ rr).fun_div (hasDerivAt_id' _) (by positivity)) (by positivity)
  rw [hder.deriv]
  field_simp
  ring

/-- At fixed bound fraction x and carrier ratio b, the derivative of 1/Tₓ = (S − R ln Q)/H with respect to L = ln(P/P°) equals (n − 1)R/H. -/
theorem deriv_inverse_decomposition_temperature_wrt_log_pressure (x n b hh ss rr L : ℝ) (hx : 0 < x) (hn : 0 < n) (hb : 0 < b) (hhh : 0 < hh)
    (hss : 0 < ss) (hrr : 0 < rr) (hne : -hh ≠ 0) :
    deriv (fun L ↦ (ss - rr * (log (x / n) - n * log (1 - x) + (n - 1) * log (1 - x + x / n + b) - (n - 1) * log (exp L))) / (-hh)) L = (n - 1) * rr / (-hh) := by
  have hder : HasDerivAt (fun L ↦ (ss - rr * (log (x / n) - n * log (1 - x) + (n - 1) * log (1 - x + x / n + b) - (n - 1) * log (exp L))) / (-hh)) _ L :=
    ((((((hasDerivAt_id' _).exp.log (by positivity)).const_mul (n - 1)).const_sub (log (x / n) - n * log (1 - x) + (n - 1) * log (1 - x + x / n + b))).const_mul rr).const_sub ss).div_const (-hh)
  rw [hder.deriv]
  field_simp

/-- At fixed bound fraction x and carrier ratio b, and where 1/Tₓ is nonzero, the derivative of the decomposition temperature Tₓ with respect to L = ln(P/P°) equals (n − 1)RTₓ²/|H|. -/
theorem deriv_decomposition_temperature_wrt_log_pressure (x n b hh ss rr L invT : ℝ) (hx : 0 < x) (hn : 0 < n) (hb : 0 < b) (hhh : 0 < hh)
    (hss : 0 < ss) (hrr : 0 < rr) (hne : -hh ≠ 0)
    (hne1 : (ss - rr * (log (x / n) - n * log (1 - x) + (n - 1) * log (1 - x + x / n + b) - (n - 1) * log (exp L))) / (-hh) ≠ 0)
    (hne2 : hh * invT ^ 2 ≠ 0)
    (einvT : invT = (ss - rr * (log (x / n) - n * log (1 - x) + (n - 1) * log (1 - x + x / n + b) - (n - 1) * log (exp L))) / (-hh)) :
    deriv (fun L ↦ 1 / ((ss - rr * (log (x / n) - n * log (1 - x) + (n - 1) * log (1 - x + x / n + b) - (n - 1) * log (exp L))) / (-hh))) L = (n - 1) * rr / (hh * invT ^ 2) := by
  subst einvT
  have hder : HasDerivAt (fun L ↦ 1 / ((ss - rr * (log (x / n) - n * log (1 - x) + (n - 1) * log (1 - x + x / n + b) - (n - 1) * log (exp L))) / (-hh))) _ L :=
    (hasDerivAt_const _ 1).fun_div (((((((hasDerivAt_id' _).exp.log (by positivity)).const_mul (n - 1)).const_sub (log (x / n) - n * log (1 - x) + (n - 1) * log (1 - x + x / n + b))).const_mul rr).const_sub ss).div_const (-hh)) hne1
  rw [hder.deriv]
  field_simp
  ring

end PressureShiftOfTheDecompositionTemperature
